# Angles between twofold axes of a three-dimensional lattice: 0°, 30°, 45°, 60° or 90°

Let $A$ be a real $d\times d$ matrix whose columns $a_j$ are the basis vectors of a lattice. The lattice points are the vectors $An$ with $n$ an integer column. Indices start at 0, as in the code, so in space the basis is $a_0,a_1,a_2$. Write $\langle u,v\rangle$ for the ordinary inner product, `u ⬝ᵥ v` in Lean, and $I$ for the identity matrix. The coordinates are Cartesian and are labelled by a finite type `ι`, whose number of elements is $d$.

```lean
import Mathlib

open Matrix

namespace TwofoldAxes

noncomputable section

variable {ι : Type*} [Fintype ι] [DecidableEq ι]
```

For a unit vector $u$ in space, the half-turn about the line along $u$ is

$$R_u = 2uu^{T}-I .$$

It keeps the component of a vector along $u$ and reverses the rest. In other dimensions the same formula still fixes $u$ and reverses everything perpendicular to it. In the plane it is therefore the reflection in the line along $u$.

```lean
/-- The matrix `2 u uᵀ - I`; for a unit vector `u` in space it is the half-turn about `u`. -/
def halfTurn (u : ι → ℝ) : Matrix ι ι ℝ := (2 : ℝ) • vecMulVec u u - 1
```

A matrix $R$ preserves the lattice if for every integer column $n$ there is an integer column $m$ with $RAn=Am$.

```lean
/-- The matrix `R` maps the lattice of integer combinations of the columns of `A` into itself. -/
def Preserves (A R : Matrix ι ι ℝ) : Prop :=
  ∀ n : ι → ℤ, ∃ m : ι → ℤ, R *ᵥ (A *ᵥ fun i => (n i : ℝ)) = A *ᵥ fun i => (m i : ℝ)
```

This asks only that the lattice be mapped into itself. For a half-turn that is enough: $R_u^2=I$, so the image is the whole lattice.

A twofold axis is a unit vector whose half-turn preserves the lattice. All axes pass through the origin, which is a lattice point.

```lean
/-- The unit vector `u` is a twofold axis of the lattice spanned by the columns of `A`:
the half-turn about `u` maps the lattice into itself. -/
def IsTwofoldAxis (A : Matrix ι ι ℝ) (u : ι → ℝ) : Prop :=
  u ⬝ᵥ u = 1 ∧ Preserves A (halfTurn u)
```

The action on a vector $w$ follows from $uu^{T}w=\langle u,w\rangle u$, which gives $R_uw=2\langle u,w\rangle u-w$. The lemma below checks this component by component, and the examples at the end use it.

```lean
/-- The half-turn about `u` sends a vector `w` to `2 ⟨u, w⟩ u - w`. -/
theorem halfTurn_mulVec (u w : ι → ℝ) :
    halfTurn u *ᵥ w = (2 * (u ⬝ᵥ w)) • u - w := by
  have h : vecMulVec u u *ᵥ w = (u ⬝ᵥ w) • u := by
    ext i
    simp only [mulVec, dotProduct, vecMulVec_apply, Pi.smul_apply, smul_eq_mul, Finset.sum_mul]
    exact Finset.sum_congr rfl fun j _ => by ring
  rw [halfTurn, Matrix.sub_mulVec, Matrix.smul_mulVec, Matrix.one_mulVec, h, smul_smul]
```

The main theorem says that if $u$ and $v$ are twofold axes of the same lattice, with $A$ invertible, then $\langle u,v\rangle^2$ is $0$, $1/4$, $1/2$, $3/4$ or $1$. The derivation computes the trace of $R_uR_v$ in two ways, and each hypothesis enters at a definite point.

## Both half-turns preserve the same lattice

Physically, the two rotations are symmetries of one and the same set of lattice translations. By hand, this is used to combine them. If $R_vAn=Am$ and $R_uAm=Ak$ with $m$ and $k$ integer, then $R_uR_vAn=Ak$, so the product preserves the lattice too. The Lean proof does the same: it takes $m$ from `hS`, which concerns the operation applied first, and then $k$ from `hR`, which concerns the one applied second.

```lean
omit [DecidableEq ι] in
/-- Two lattice-preserving operations performed in succession preserve the lattice. -/
theorem Preserves.mul {A R S : Matrix ι ι ℝ} (hR : Preserves A R) (hS : Preserves A S) :
    Preserves A (R * S) := by
  intro n
  obtain ⟨m, hm⟩ := hS n
  obtain ⟨k, hk⟩ := hR m
  exact ⟨k, by rw [← Matrix.mulVec_mulVec, hm, hk]⟩
```

Without a common lattice there is no restriction. Take the simple cubic lattice $A=I$, with $u=(1,0,0)$ and $v=(3/5,4/5,0)$. The first is a twofold axis. The second is not, since its half-turn sends $(1,0,0)$ to $(-7/25,24/25,0)$, although it is a twofold axis of a suitably rotated cubic lattice. Here $\langle u,v\rangle^2=9/25$.

## The basis vectors are linearly independent

The hypothesis `IsUnit A.det` says that $A$ is invertible, so the unit cell has non-zero volume. By hand, it turns preservation of the lattice into an integer trace. Each basis vector goes to a lattice vector,

$$Ra_j=\sum_i M_{ij}a_i,\qquad M_{ij}\in\mathbb Z,$$

or $RA=AM$ in matrix form. Since $A$ is invertible, $R=AMA^{-1}$, and cyclicity of the trace gives

$$\operatorname{tr}R=\operatorname{tr}(AMA^{-1})=\operatorname{tr}M=\sum_i M_{ii}\in\mathbb Z .$$

In the proof, `choose` collects the integer coordinates `m j` of the image of each basis vector, and these become the columns of `M`. The `calc` block is the trace computation, and `hA` is used both to insert $AA^{-1}$ and to remove $A^{-1}A$.

```lean
/-- An operation that preserves a lattice with linearly independent basis vectors has
integer trace. -/
theorem Preserves.trace_integer {A R : Matrix ι ι ℝ} (hA : IsUnit A.det)
    (h : Preserves A R) : ∃ k : ℤ, R.trace = k := by
  -- the images of the basis vectors give the columns of an integer matrix
  choose m hm using fun j : ι => h (Pi.single j 1)
  let M : Matrix ι ι ℝ := Matrix.of fun i j => (m j i : ℝ)
  have hM : R * A = A * M := by
    ext i j
    have e : (fun i => ((Pi.single j (1 : ℤ) : ι → ℤ) i : ℝ)) = Pi.single j 1 := by
      ext k
      by_cases hk : k = j
      · subst hk; simp
      · simp [hk]
    have h1 := congrFun (hm j) i
    rw [e, Matrix.mulVec_mulVec, Matrix.mulVec_single_one] at h1
    exact h1
  refine ⟨∑ i, m i i, ?_⟩
  -- the trace does not depend on the basis
  calc R.trace = (R * A * A⁻¹).trace := by
        rw [mul_assoc, Matrix.mul_nonsing_inv A hA, mul_one]
    _ = (A * M * A⁻¹).trace := by rw [hM]
    _ = M.trace := by
        rw [Matrix.trace_mul_comm, ← mul_assoc, Matrix.nonsing_inv_mul A hA, one_mul]
    _ = ((∑ i, m i i : ℤ) : ℝ) := by simp [M, Matrix.trace]
```

Without independence the conclusion fails. Let the columns of $A$ be $(0,0,1)$, $0$ and $0$, so that the lattice is a single row of points along the third coordinate axis. Every half-turn about a perpendicular axis reverses the row and preserves it. The vectors $u=(1,0,0)$ and $v=(3/5,4/5,0)$ are then both twofold axes, again with $\langle u,v\rangle^2=9/25$. The product of their half-turns has trace $11/25$.

## The axis vectors have unit length

In space, normalisation makes $2uu^{T}-I$ the half-turn about $u$; for a non-zero $u$ of any other length, the matrix multiplies the component along $u$ by $2\langle u,u\rangle-1\neq1$ instead of keeping it. By hand it is used twice, first in the trace. Expanding the product,

$$R_uR_v=4\,uu^{T}vv^{T}-2uu^{T}-2vv^{T}+I .$$

Here $\operatorname{tr}(uu^{T})=\langle u,u\rangle=1$, likewise for $v$, and

$$\operatorname{tr}(uu^{T}vv^{T})=\langle u,v\rangle\operatorname{tr}(uv^{T})=\langle u,v\rangle^2 .$$

Hence

$$\operatorname{tr}(R_uR_v)=4\langle u,v\rangle^2-4+d .$$

The Lean lemma proves the two trace identities as `tr` and `huv`, then expands the product and substitutes them.

```lean
/-- In dimension `d`, the product of the half-turns about unit vectors `u` and `v` has trace
`4 ⟨u, v⟩² - 4 + d`. -/
theorem trace_halfTurn_mul (u v : ι → ℝ) (hu : u ⬝ᵥ u = 1) (hv : v ⬝ᵥ v = 1) :
    (halfTurn u * halfTurn v).trace = 4 * (u ⬝ᵥ v) ^ 2 - 4 + Fintype.card ι := by
  have tr : ∀ w : ι → ℝ, (vecMulVec w w).trace = w ⬝ᵥ w := fun w => by
    simp [Matrix.trace, vecMulVec_apply, dotProduct]
  have huv : (vecMulVec u u * vecMulVec v v).trace = (u ⬝ᵥ v) ^ 2 := by
    simp only [Matrix.trace, Matrix.diag_apply, Matrix.mul_apply, vecMulVec_apply, dotProduct,
      sq, Finset.sum_mul_sum]
    exact Finset.sum_congr rfl fun i _ => Finset.sum_congr rfl fun j _ => by ring
  simp only [halfTurn, sub_mul, mul_sub, Matrix.smul_mul, Matrix.mul_smul, mul_one, one_mul,
    Matrix.trace_sub, Matrix.trace_smul, Matrix.trace_one, smul_eq_mul, tr, huv, hu, hv]
  ring
```

The second use is the Cauchy–Schwarz inequality, $\langle u,v\rangle^2\le\langle u,u\rangle\langle v,v\rangle=1$. The trace is an integer, and so are $4$ and $d$, so $j=4\langle u,v\rangle^2$ is an integer with $0\le j\le4$. Dividing $j=0,1,2,3,4$ by four gives the five values.

The main proof follows this order. It obtains $j$ from the trace, bounds it, lets `omega` list the five cases, and solves each for $\langle u,v\rangle^2$.

```lean
/-- If `u` and `v` are twofold axes of the same lattice, then `⟨u, v⟩²` is
`0`, `1/4`, `1/2`, `3/4` or `1`. -/
theorem twofold_axes_restriction {A : Matrix ι ι ℝ} (hA : IsUnit A.det) {u v : ι → ℝ}
    (hu : IsTwofoldAxis A u) (hv : IsTwofoldAxis A v) :
    (u ⬝ᵥ v) ^ 2 = 0 ∨ (u ⬝ᵥ v) ^ 2 = 1 / 4 ∨ (u ⬝ᵥ v) ^ 2 = 1 / 2 ∨
      (u ⬝ᵥ v) ^ 2 = 3 / 4 ∨ (u ⬝ᵥ v) ^ 2 = 1 := by
  -- integrality of the trace makes `4 ⟨u, v⟩²` an integer
  obtain ⟨j, hj⟩ : ∃ j : ℤ, (j : ℝ) = 4 * (u ⬝ᵥ v) ^ 2 := by
    obtain ⟨k, hk⟩ := (hu.2.mul hv.2).trace_integer hA
    rw [trace_halfTurn_mul u v hu.1 hv.1] at hk
    exact ⟨k + 4 - Fintype.card ι, by push_cast; linarith⟩
  -- Cauchy-Schwarz bounds this integer
  have hcs : (u ⬝ᵥ v) ^ 2 ≤ 1 := by
    have h := Finset.sum_mul_sq_le_sq_mul_sq Finset.univ u v
    have h1 : ∑ i, u i ^ 2 = 1 := by simpa [dotProduct, sq] using hu.1
    have h2 : ∑ i, v i ^ 2 = 1 := by simpa [dotProduct, sq] using hv.1
    rw [h1, h2, one_mul] at h
    exact h
  have h0 : 0 ≤ j := by
    have : (0 : ℝ) ≤ j := by rw [hj]; positivity
    exact_mod_cast this
  have h4 : j ≤ 4 := by
    have : (j : ℝ) ≤ 4 := by linarith
    exact_mod_cast this
  have hcases : j = 0 ∨ j = 1 ∨ j = 2 ∨ j = 3 ∨ j = 4 := by omega
  rcases hcases with rfl | rfl | rfl | rfl | rfl <;> push_cast at hj
  · exact Or.inl (by linarith)
  · exact Or.inr (Or.inl (by linarith))
  · exact Or.inr (Or.inr (Or.inl (by linarith)))
  · exact Or.inr (Or.inr (Or.inr (Or.inl (by linarith))))
  · exact Or.inr (Or.inr (Or.inr (Or.inr (by linarith))))
```

Without normalisation, take $A=I$, $u=(2,0,0)$ and $v=(1,0,0)$. The matrix $2uu^{T}-I$ is diagonal with entries $7,-1,-1$ and maps the integer lattice into itself, but $\langle u,v\rangle^2=4$.

## The angle is measured between lines

An axis is a line, so $u$ and $-u$ describe the same one. The angle $\theta$ between two axes is therefore fixed by $\cos\theta=|\langle u,v\rangle|$ and $0\le\theta\le\pi/2$. These are the extra hypotheses of the corollary, which is stated for three dimensions. The five squared cosines give

| $\langle u,v\rangle^2$ | $0$ | $1/4$ | $1/2$ | $3/4$ | $1$ |
|---|---|---|---|---|---|
| $\theta$ | $90°$ | $60°$ | $45°$ | $30°$ | $0°$ |

In the proof, `key` uses the range twice: cosines are non-negative there, so equal squares mean equal cosines, and cosine is injective there, so equal cosines mean equal angles. Without the range, $\theta=-\pi/6$ would satisfy the cosine condition for axes 30° apart and yet be missing from the list.

```lean
/-- The angle `θ` between two twofold axes of a lattice in space, taken between `0` and `π/2`,
is 0, 30, 45, 60 or 90 degrees. -/
theorem twofold_axes_angle {A : Matrix (Fin 3) (Fin 3) ℝ} (hA : IsUnit A.det)
    {u v : Fin 3 → ℝ} (hu : IsTwofoldAxis A u) (hv : IsTwofoldAxis A v) {θ : ℝ}
    (h0 : 0 ≤ θ) (h1 : θ ≤ Real.pi / 2) (hθ : Real.cos θ = |u ⬝ᵥ v|) :
    θ = 0 ∨ θ = Real.pi / 6 ∨ θ = Real.pi / 4 ∨ θ = Real.pi / 3 ∨ θ = Real.pi / 2 := by
  have hpi := Real.pi_pos
  have hsq : Real.cos θ ^ 2 = (u ⬝ᵥ v) ^ 2 := by rw [hθ, sq_abs]
  -- on this range the squared cosine determines the angle
  have key : ∀ φ : ℝ, 0 ≤ φ → φ ≤ Real.pi / 2 → (u ⬝ᵥ v) ^ 2 = Real.cos φ ^ 2 → θ = φ := by
    intro φ hφ0 hφ1 h
    have c1 : 0 ≤ Real.cos θ := Real.cos_nonneg_of_mem_Icc ⟨by linarith, h1⟩
    have c2 : 0 ≤ Real.cos φ := Real.cos_nonneg_of_mem_Icc ⟨by linarith, hφ1⟩
    exact Real.injOn_cos ⟨h0, by linarith⟩ ⟨hφ0, by linarith⟩
      ((sq_eq_sq₀ c1 c2).mp (hsq.trans h))
  have s2 : √(2 : ℝ) ^ 2 = 2 := Real.sq_sqrt (by norm_num)
  have s3 : √(3 : ℝ) ^ 2 = 3 := Real.sq_sqrt (by norm_num)
  rcases twofold_axes_restriction hA hu hv with h | h | h | h | h
  · exact Or.inr (Or.inr (Or.inr (Or.inr (key _ (by linarith) le_rfl
      (by rw [h, Real.cos_pi_div_two]; norm_num)))))
  · exact Or.inr (Or.inr (Or.inr (Or.inl (key _ (by linarith) (by linarith)
      (by rw [h, Real.cos_pi_div_three]; norm_num)))))
  · exact Or.inr (Or.inr (Or.inl (key _ (by linarith) (by linarith)
      (by rw [h, Real.cos_pi_div_four, div_pow, s2]; norm_num))))
  · exact Or.inr (Or.inl (key _ (by linarith) (by linarith)
      (by rw [h, Real.cos_pi_div_six, div_pow, s3]; norm_num)))
  · exact Or.inl (key _ le_rfl (by linarith) (by rw [h, Real.cos_zero]; norm_num))
```

In space, $R_uR_v$ is a rotation by $2\theta$, which links the result to the crystallographic restriction on rotation orders. The theorems here concern only angles between twofold axes, not the possible orders of rotations in general.

The rotation part of every symmetry operation of a periodic crystal preserves its lattice of translations. The result therefore also limits the angles between the directions of a crystal's twofold rotation and screw axes, whether or not the axes meet. In a numerically relaxed cell these symmetries may hold only within a tolerance, and the angles between such approximate axes can then deviate slightly from the five values.

## Lattices that realise the five values

The hexagonal lattice below has $a_0=(1,0,0)$, $a_1=(-1/2,\sqrt3/2,0)$ and $a_2=(0,0,1)$.

```lean
/-- Basis vectors of a hexagonal lattice, as columns: two of unit length at 120 degrees in the
plane, and a unit vector perpendicular to it. -/
def hexBasis : Matrix (Fin 3) (Fin 3) ℝ := !![1, -1 / 2, 0; 0, √3 / 2, 0; 0, 0, 1]
```

Take $u=(1,0,0)$ and $v=(\sqrt3/2,1/2,0)$, which are 30° apart. On the integer coordinates of a lattice point, the half-turns act as

$$R_u:(n_0,n_1,n_2)\mapsto(n_0-n_1,\,-n_1,\,-n_2),$$

$$R_v:(n_0,n_1,n_2)\mapsto(n_0,\,n_0-n_1,\,-n_2).$$

Applying $R_v$ first and then $R_u$ gives

$$(n_0,n_1,n_2)\mapsto(n_1,\,n_1-n_0,\,n_2).$$

The diagonal coefficients of this map are $0$, $1$ and $1$, so the trace is $2$. The general formula gives the same number, $4\cdot\tfrac34-4+3=2$.

The next theorem establishes that $A$ is invertible and that four vectors are twofold axes. The squares of their inner products can be read off: the in-plane axes at 0° and 30° give $3/4$, those at 0° and 60° give $1/4$, and an in-plane axis with the perpendicular one gives $0$. For each axis the proof supplies the integer coordinates of the image, as in the maps above, and checks the components using $(\sqrt3)^2=3$.

```lean
/-- The hexagonal lattice has twofold axes in the plane at 0, 30 and 60 degrees from the first
basis vector, and one perpendicular to the plane. -/
theorem hexagonal_witness :
    IsUnit hexBasis.det ∧ IsTwofoldAxis hexBasis ![1, 0, 0] ∧
      IsTwofoldAxis hexBasis ![√3 / 2, 1 / 2, 0] ∧
      IsTwofoldAxis hexBasis ![1 / 2, √3 / 2, 0] ∧ IsTwofoldAxis hexBasis ![0, 0, 1] := by
  have hs : √(3 : ℝ) ^ 2 = 3 := Real.sq_sqrt (by norm_num)
  have hd : hexBasis.det = √3 / 2 := by simp [hexBasis, Matrix.det_fin_three]
  refine ⟨by rw [hd]; exact isUnit_iff_ne_zero.mpr (by positivity),
    ⟨?_, fun n => ⟨![n 0 - n 1, -n 1, -n 2], ?_⟩⟩,
    ⟨?_, fun n => ⟨![n 0, n 0 - n 1, -n 2], ?_⟩⟩,
    ⟨?_, fun n => ⟨![n 1, n 0, -n 2], ?_⟩⟩,
    ⟨?_, fun n => ⟨![-n 0, -n 1, n 2], ?_⟩⟩⟩
  all_goals first
    | (simp only [dotProduct, Fin.sum_univ_three, Matrix.cons_val]
       first | ring1 | linear_combination hs / 4)
    | (rw [halfTurn_mulVec]
       ext i
       fin_cases i <;> simp [hexBasis, Matrix.mulVec, dotProduct, Fin.sum_univ_three] <;>
         first
         | ring1
         | linear_combination (n 0 / 2 : ℝ) * hs
         | linear_combination (n 1 / 4 : ℝ) * hs
         | linear_combination (√3 * n 1 / 4 : ℝ) * hs)
```

The simple cubic lattice supplies $1/2$, from a cube edge and a diagonal of a face that contains it. The half-turn about the diagonal exchanges $n_0$ and $n_1$ and reverses $n_2$. The remaining value, $1$, occurs when the two axes coincide.

```lean
/-- The simple cubic lattice has twofold axes along a cube edge and along a face diagonal, and
their squared inner product is `1/2`. -/
theorem cubic_witness :
    IsTwofoldAxis (1 : Matrix (Fin 3) (Fin 3) ℝ) ![1, 0, 0] ∧
      IsTwofoldAxis (1 : Matrix (Fin 3) (Fin 3) ℝ) ![√2 / 2, √2 / 2, 0] ∧
      ((![1, 0, 0] : Fin 3 → ℝ) ⬝ᵥ ![√2 / 2, √2 / 2, 0]) ^ 2 = 1 / 2 := by
  have hs : √(2 : ℝ) ^ 2 = 2 := Real.sq_sqrt (by norm_num)
  refine ⟨⟨?_, fun n => ⟨![n 0, -n 1, -n 2], ?_⟩⟩,
    ⟨?_, fun n => ⟨![n 1, n 0, -n 2], ?_⟩⟩, ?_⟩
  all_goals first
    | (simp only [dotProduct, Fin.sum_univ_three, Matrix.cons_val]
       first | ring1 | linear_combination hs / 2 | linear_combination hs / 4)
    | (rw [halfTurn_mulVec, Matrix.one_mulVec, Matrix.one_mulVec]
       ext i
       fin_cases i <;> simp [dotProduct, Fin.sum_univ_three] <;>
         first
         | ring1
         | linear_combination ((n 0 + n 1) / 2 : ℝ) * hs)

end

end TwofoldAxes
```

```lean
#print axioms TwofoldAxes.twofold_axes_angle
-- 'TwofoldAxes.twofold_axes_angle' depends on axioms: [propext, Classical.choice, Quot.sound]
```
